import Mathlib

/-!
# First-order stress corrections to silicide thickness and consumed silicon depth

A planar metal film M of thickness h converts completely to MSiₙ on stress-free silicon, at fixed area and with no atoms lost or gained at the edges. Counting atoms gives the consumed silicon depth d = n·h·V_Si/V′_M and the silicide thickness t = h·V′_sil/V′_M. Here V_Si is the molar volume of silicon, and V′_M and V′_sil are the actual molar volumes of the stressed metal and silicide films. Using the stress-free volumes V_M and V_sil instead gives d₀ and t₀.

In the theorems, u is the volume strain (trace of the strain tensor) of the metal, v is that of the silicide, and x is a dimensionless factor scaling both strains, with x = 0 the stress-free state. For small strains we take V′_M = V_M(1 + x·u) and V′_sil = V_sil(1 + x·v), so d/d₀ = 1/(1 + x·u) and t/t₀ = (1 + x·v)/(1 + x·u).
-/

open Real

namespace FirstOrderStressCorrectionsToSilicide

/-- The relative consumed silicon depth d/d₀ = 1/(1 + x·u) has derivative −u with respect to x at x = 0. Its first-order correction is thus minus the volume strain of the metal. -/
theorem silicon_depth_first_order_coefficient (u : ℝ) (hne : 1 + 0 * u ≠ 0) :
    deriv (fun x ↦ 1 / (1 + x * u)) 0 = -u := by
  have hder : HasDerivAt (fun x ↦ 1 / (1 + x * u)) _ 0 :=
    (hasDerivAt_const _ 1).fun_div (((hasDerivAt_id' _).mul_const u).const_add 1) (by positivity)
  rw [hder.deriv]
  ring

/-- The relative silicide thickness t/t₀ = (1 + x·v)/(1 + x·u) has derivative v − u with respect to x at x = 0. Its first-order correction is thus the volume strain of the silicide minus that of the metal. -/
theorem silicide_thickness_first_order_coefficient (u v : ℝ) (hne : 1 + 0 * u ≠ 0) :
    deriv (fun x ↦ (1 + x * v) / (1 + x * u)) 0 = v - u := by
  have hder : HasDerivAt (fun x ↦ (1 + x * v) / (1 + x * u)) _ 0 :=
    (((hasDerivAt_id' _).mul_const v).const_add 1).fun_div (((hasDerivAt_id' _).mul_const u).const_add 1) (by positivity)
  rw [hder.deriv]
  ring

end FirstOrderStressCorrectionsToSilicide
